import Mathlib

/-!
# Relaxed energies of two carriers in the product Jahn–Teller system {T ⊗ T} ⊗ d

Two distinct orbital triplets each hold one carrier (electron or hole). Both couple linearly to the same five harmonic vibrations of common angular frequency ω. Nuclear coordinates are parameters; spin–orbit coupling, exchange and multiplet splitting are absent.

The real numbers k1 and k2 are the dimensionless coupling constants of the carriers: a carrier with constant k has the energy matrix −√(3/2) k ħω Q. Here Q is the symmetric traceless distortion matrix, with elastic energy (ħω/2) tr Q². For a hole, k includes the sign reversal relative to an electron.

For carriers in real orbitals enclosing an angle θ, the energy after lattice relaxation, measured from the undistorted level in units of ħω, is

−[k1² + k2² + 2·k1·k2·(3cos²θ − 1)/2]/2.

The theorems take this expression as given and evaluate it at θ = 0 and θ = π/2.
-/

open Real

namespace RelaxedEnergiesOfTwoCarriersIn

/-- For parallel orbitals (θ = 0), the relaxed energy in units of ħω equals −(k1 + k2)²/2. -/
theorem relaxed_energy_of_parallel_orbitals (k1 k2 : ℝ) :
    (-(k1 ^ 2 + k2 ^ 2 + 2 * k1 * k2 * (3 * (cos 0) ^ 2 - 1) / 2)) / 2 = (-(k1 + k2) ^ 2) / 2 := by
  simp
  ring

/-- For perpendicular orbitals (θ = π/2), the relaxed energy in units of ħω equals −(k1² + k2² − k1·k2)/2. -/
theorem relaxed_energy_of_perpendicular_orbitals (k1 k2 : ℝ) :
    (-(k1 ^ 2 + k2 ^ 2 + 2 * k1 * k2 * (3 * (cos (π / 2)) ^ 2 - 1) / 2)) / 2 = (-(k1 ^ 2 + k2 ^ 2 - k1 * k2)) / 2 := by
  simp
  ring

end RelaxedEnergiesOfTwoCarriersIn
